import Mathlib

/-!
# Thermoelastic identities for an annular metal via in silicon

A long metal via fills bb < r < aa in a silicon cylinder of radius Rr; r is distance from the axis. The bonded materials are linearly elastic and isotropic, sharing Young's modulus Ey, Poisson ratio nu (taken positive), shear modulus Gs and Lamé constant lam. K3 is three times the bulk modulus, Mb = Ey/(1−nu), and kap = (1+nu)/(1−nu). A uniform temperature change produces the misfit em, the metal's thermal strain minus silicon's. The metal's fraction of the cross-section is fm. The outer surface is traction-free and the net axial force vanishes. Relative to freely expanded silicon, ez is the uniform axial strain and Ac·r the uniform-expansion term of the radial displacement. pp and qq are the uniform parts of the in-plane and axial stresses. ut is a trial radial displacement and srt its radial stress.
-/

open Real

namespace ThermoelasticIdentitiesForAnAnnularMetal

/-- Three times the bulk modulus, K3 = 3·lam + 2·Gs, equals Ey/(1 − 2·nu). -/
theorem three_times_bulk_modulus_eq (Ey nu Gs lam K3 : ℝ) (hEy : 0 < Ey) (hnu : 0 < nu) (hne : (1 + nu) * (1 - 2 * nu) ≠ 0)
    (hne1 : 1 - 2 * nu ≠ 0) (eGs : Gs = Ey / (2 * (1 + nu)))
    (elam : lam = Ey * nu / ((1 + nu) * (1 - 2 * nu))) (eK3 : K3 = 3 * lam + 2 * Gs) :
    K3 = Ey / (1 - 2 * nu) := by
  subst eK3 elam eGs
  grind

/-- The ratio of K3 to the longitudinal modulus lam + 2·Gs equals kap = (1 + nu)/(1 − nu). -/
theorem modulus_ratio_eq_kappa (Ey nu Gs lam K3 kap : ℝ) (hEy : 0 < Ey) (hnu : 0 < nu)
    (hne : (1 + nu) * (1 - 2 * nu) ≠ 0) (hne1 : 1 - nu ≠ 0) (hne2 : lam + 2 * Gs ≠ 0)
    (eGs : Gs = Ey / (2 * (1 + nu))) (elam : lam = Ey * nu / ((1 + nu) * (1 - 2 * nu)))
    (eK3 : K3 = 3 * lam + 2 * Gs) (ekap : kap = (1 + nu) / (1 - nu)) :
    K3 / (lam + 2 * Gs) = kap := by
  subst ekap eK3 elam eGs
  grind

/-- Twice the shear modulus times kap equals the biaxial modulus Mb = Ey/(1 − nu). -/
theorem twice_shear_modulus_mul_kappa_eq_biaxial_modulus (Ey nu Gs Mb kap : ℝ) (hEy : 0 < Ey) (hnu : 0 < nu) (hne : 1 - nu ≠ 0)
    (eGs : Gs = Ey / (2 * (1 + nu))) (eMb : Mb = Ey / (1 - nu))
    (ekap : kap = (1 + nu) / (1 - nu)) :
    2 * Gs * kap = Mb := by
  subst ekap eMb eGs
  field_simp

/-- For the particular displacement ut = r²·sin r, with the radial stress srt given by Hooke's law without misfit or axial strain, srt + 2·Gs·ut/r equals lam + 2·Gs times the in-plane dilatation (1/r)·d(r·ut)/dr at every r > 0. -/
theorem radial_stress_dilatation_identity_for_trial_displacement (r Ey nu Gs lam ut srt : ℝ) (hr : 0 < r) (hEy : 0 < Ey) (hnu : 0 < nu)
    (hne : (1 + nu) * (1 - 2 * nu) ≠ 0) (eGs : Gs = Ey / (2 * (1 + nu)))
    (elam : lam = Ey * nu / ((1 + nu) * (1 - 2 * nu))) (eut : ut = r ^ 2 * sin r)
    (esrt : srt = lam * (deriv (fun r ↦ r ^ 2 * sin r) r + ut / r) + 2 * Gs * deriv (fun r ↦ r ^ 2 * sin r) r) :
    srt + 2 * Gs * ut / r = (lam + 2 * Gs) * deriv (fun r ↦ r * (r ^ 2 * sin r)) r / r := by
  subst esrt eut elam eGs
  have hder1 : HasDerivAt (fun r ↦ r ^ 2 * sin r) _ r :=
    ((hasDerivAt_id' _).fun_pow 2).fun_mul (hasDerivAt_id' _).sin
  have hder2 : HasDerivAt (fun r ↦ r * (r ^ 2 * sin r)) _ r :=
    (hasDerivAt_id' _).fun_mul (((hasDerivAt_id' _).fun_pow 2).fun_mul (hasDerivAt_id' _).sin)
  rw [hder1.deriv, hder2.deriv]
  field_simp
  ring

/-- The combination lam·kap − K3 equals minus the biaxial modulus Mb. -/
theorem lame_mul_kappa_sub_three_bulk_eq_neg_biaxial_modulus (Ey nu Gs lam K3 Mb kap : ℝ) (hEy : 0 < Ey) (hnu : 0 < nu)
    (hne : (1 + nu) * (1 - 2 * nu) ≠ 0) (hne1 : 1 - nu ≠ 0) (eGs : Gs = Ey / (2 * (1 + nu)))
    (elam : lam = Ey * nu / ((1 + nu) * (1 - 2 * nu))) (eK3 : K3 = 3 * lam + 2 * Gs)
    (eMb : Mb = Ey / (1 - nu)) (ekap : kap = (1 + nu) / (1 - nu)) :
    lam * kap - K3 = -Mb := by
  subst ekap eMb eK3 elam eGs
  grind

/-- For an annular via with positive misfit, the uniform strains Ac = (1 − 3·nu)·em·fm/(2·(1 − nu)) and ez = em·fm give, by Hooke's law, the uniform in-plane stress pp = Mb·em·fm/2. -/
theorem uniform_in_plane_stress_from_uniform_strains (aa bb Rr Ey em nu Mb fm Ac Gs ez lam pp : ℝ) (haa : 0 < aa) (hbb : 0 < bb)
    (hRr : 0 < Rr) (hEy : 0 < Ey) (hem : 0 < em) (hnu : 0 < nu) (hne : 1 - nu ≠ 0)
    (hne1 : 2 * (1 - nu) ≠ 0) (hne2 : (1 + nu) * (1 - 2 * nu) ≠ 0) (eMb : Mb = Ey / (1 - nu))
    (efm : fm = (aa ^ 2 - bb ^ 2) / Rr ^ 2)
    (eAc : Ac = (1 - 3 * nu) * em * fm / (2 * (1 - nu))) (eGs : Gs = Ey / (2 * (1 + nu)))
    (eez : ez = em * fm) (elam : lam = Ey * nu / ((1 + nu) * (1 - 2 * nu)))
    (epp : pp = 2 * (lam + Gs) * Ac + lam * ez) :
    pp = Mb * em * fm / 2 := by
  subst epp elam eez eGs eAc efm eMb
  grind

/-- For an annular via with positive misfit, the uniform strains Ac = (1 − 3·nu)·em·fm/(2·(1 − nu)) and ez = em·fm give, by Hooke's law, the uniform axial stress qq = Mb·em·fm. -/
theorem uniform_axial_stress_from_uniform_strains (aa bb Rr Ey em nu Mb fm Ac Gs ez lam qq : ℝ) (haa : 0 < aa) (hbb : 0 < bb)
    (hRr : 0 < Rr) (hEy : 0 < Ey) (hem : 0 < em) (hnu : 0 < nu) (hne : 1 - nu ≠ 0)
    (hne1 : 2 * (1 - nu) ≠ 0) (hne2 : (1 + nu) * (1 - 2 * nu) ≠ 0) (eMb : Mb = Ey / (1 - nu))
    (efm : fm = (aa ^ 2 - bb ^ 2) / Rr ^ 2)
    (eAc : Ac = (1 - 3 * nu) * em * fm / (2 * (1 - nu))) (eGs : Gs = Ey / (2 * (1 + nu)))
    (eez : ez = em * fm) (elam : lam = Ey * nu / ((1 + nu) * (1 - 2 * nu)))
    (eqq : qq = 2 * lam * Ac + (lam + 2 * Gs) * ez) :
    qq = Mb * em * fm := by
  subst eqq elam eez eGs eAc efm eMb
  grind

/-- The sum of the Lamé constant and the shear modulus equals Gs/(1 − 2·nu). -/
theorem lame_add_shear_modulus_eq (Ey nu Gs lam : ℝ) (hEy : 0 < Ey) (hnu : 0 < nu) (hne : (1 + nu) * (1 - 2 * nu) ≠ 0)
    (hne1 : 1 - 2 * nu ≠ 0) (eGs : Gs = Ey / (2 * (1 + nu)))
    (elam : lam = Ey * nu / ((1 + nu) * (1 - 2 * nu))) :
    lam + Gs = Gs / (1 - 2 * nu) := by
  subst elam eGs
  grind

end ThermoelasticIdentitiesForAnAnnularMetal
